import Mathlib

/-!
# Exchange energy of the uniform electron gas: a Bessel identity and two prefactors

Consider the three-dimensional unpolarised electron gas at zero temperature, in atomic units. Its Fermi wavenumber is kF and its density is n = kF³/(3π²). For an electron separation r, x = kF·r. The spherical Bessel functions are j₀ = sin x/x and j₁ = sin x/x² − cos x/x.

Two expressions for the exchange energy per volume are taken as given. In real space, the density matrix 3n·j₁/x gives −(9πn²/kF²) ∫₀^∞ (j₁²/x) dx. In momentum space, with the interaction cut off at separation R, it is −(2π)⁻⁶ times the integral of u(q) = 4π(1 − cos qR)/q² over two wavevectors in the Fermi sphere, q being their distance. This reduces to an integral over y = q/(2kF), with measure 4πq² dq, weighted by the overlap volume (4πkF³/3)·g(y) of two displaced Fermi spheres, where g(y) = 1 − 3y/2 + y³/2.
-/

open Real

namespace ExchangeEnergyOfTheUniformElectron

/-- For x > 0, the derivative of j₀² + j₁² with respect to x is −4j₁²/x. -/
theorem deriv_bessel_j0_sq_add_j1_sq (x : ℝ) (hx : 0 < x) :
    deriv (fun x ↦ (sin x / x) ^ 2 + (sin x / x ^ 2 - cos x / x) ^ 2) x = (-4) * (sin x / x ^ 2 - cos x / x) ^ 2 / x := by
  have hder : HasDerivAt (fun x ↦ (sin x / x) ^ 2 + (sin x / x ^ 2 - cos x / x) ^ 2) _ x :=
    (((hasDerivAt_id' _).sin.fun_div (hasDerivAt_id' _) (by positivity)).fun_pow 2).fun_add ((((hasDerivAt_id' _).sin.fun_div ((hasDerivAt_id' _).fun_pow 2) (by positivity)).fun_sub ((hasDerivAt_id' _).cos.fun_div (hasDerivAt_id' _) (by positivity))).fun_pow 2)
  rw [hder.deriv]
  grind

/-- For kF > 0 and n = kF³/(3π²), the real-space prefactor −9πn²/kF² of the exchange energy per volume, multiplied by 1/4 (the value taken for ∫₀^∞ (j₁²/x) dx), equals −kF⁴/(4π³). -/
theorem real_space_exchange_prefactor_times_quarter (kF : ℝ) (hkF : 0 < kF) :
    (-9) * π * (kF ^ 3 / (3 * π ^ 2)) ^ 2 / (4 * kF ^ 2) = (-kF ^ 4) / (4 * π ^ 3) := by
  field_simp
  ring

/-- For kF > 0, the magnitude of the momentum-space exchange prefactor simplifies to 2kF⁴/(3π³). It is the product of the Fermi sphere volume 4πkF³/3, the factor 16π² from the interaction and the measure, and the factor 2kF from dq = 2kF dy, divided by (2π)⁶. -/
theorem momentum_space_exchange_prefactor_magnitude (kF : ℝ) (hkF : 0 < kF) :
    4 * π * kF ^ 3 / 3 * 16 * π ^ 2 * 2 * kF / (2 * π) ^ 6 = 2 * kF ^ 4 / (3 * π ^ 3) := by
  field_simp
  ring

end ExchangeEnergyOfTheUniformElectron
